import Mathlib

/-!
# The third-order coalescence relation for electron–nucleus and electron–electron pairs

Two particles with charges q₁, q₂ and reduced mass μ meet at separation r = 0; in atomic units, γ = μq₁q₂. At chosen values of the other coordinates, the lowest partial wave l has the radial expansion rˡ(1 + a₁r + a₂r² + a₃r³ + …). Assume that no third particle sits at the meeting point, all partial waves are regular, waves below l are also absent for nearby values of the other coordinates, and the spherical mean of the remaining potential has no term linear in r. The Schrödinger equation then gives

a₃ = γ[(3l + 4)a₂/(l + 1) − γ²/(l + 1)²]/(3(l + 2)).

The theorems evaluate the right side of this relation for three pairs. In them, a is the quadratic coefficient a₂, taken positive, and Z is the nuclear charge.
-/

open Real

namespace TheThirdOrderCoalescenceRelationFor

/-- For an electron and a fixed nucleus of charge Z > 0 (γ = −Z, l = 0) with quadratic coefficient a > 0, the coalescence expression for a₃ equals −2Za/3 + Z³/6. -/
theorem cubic_coefficient_electron_fixed_nucleus (Z a : ℝ) (hZ : 0 < Z) (ha : 0 < a) (hne : (0 + 1) ^ 2 ≠ 0) :
    (-Z) * ((3 * 0 + 4) * a / (0 + 1) - (-Z) ^ 2 / (0 + 1) ^ 2) / (3 * (0 + 2)) = (-2) * Z * a / 3 + Z ^ 3 / 6 := by
  ring

/-- For two electrons in a singlet state (γ = 1/2, l = 0) with quadratic coefficient a > 0, the coalescence expression for a₃ equals a/3 − 1/48. -/
theorem cubic_coefficient_singlet_electrons (a : ℝ) (ha : 0 < a) (hne : (0 + 1) ^ 2 ≠ 0) :
    1 / 2 * ((3 * 0 + 4) * a / (0 + 1) - (1 / 2) ^ 2 / (0 + 1) ^ 2) / (3 * (0 + 2)) = a / 3 - 1 / 48 := by
  ring

/-- For two electrons in a triplet state (γ = 1/2, l = 1) with quadratic coefficient a > 0, the coalescence expression for a₃ equals 7a/36 − 1/288. -/
theorem cubic_coefficient_triplet_electrons (a : ℝ) (ha : 0 < a) :
    1 / 2 * ((3 * 1 + 4) * a / (1 + 1) - (1 / 2) ^ 2 / (1 + 1) ^ 2) / (3 * (1 + 2)) = 7 * a / 36 - 1 / 288 := by
  ring

end TheThirdOrderCoalescenceRelationFor
